import Mathlib

/-!
# Ammonia dissociation: total amount of gas and equilibrium mole fraction of NH₃

Pure ammonia dissociates by NH₃ ⇌ ½ N₂ + (3/2) H₂ at fixed temperature and total pressure P. The gas is treated as an ideal mixture of these three species, and nitrogen uptake by a solid is left out of the material balance. The symbol a is the dissociated fraction: one mole of feed becomes 1 − a moles of NH₃, a/2 of N₂ and 3a/2 of H₂. The mole fraction of ammonia, its partial pressure divided by P, is then (1 − a)/(1 + a). The symbol x is the positive dimensionless quantity (3√3/4)·P/(K·p°), where K is the equilibrium constant of the reaction as written and p° is the standard pressure. Setting the reaction quotient equal to K gives the equilibrium dissociated fraction a = 1/√(1 + x), which is taken as a premise here.
-/

open Real

namespace AmmoniaDissociationTotalAmountOfGas

/-- The 1 − a moles of NH₃, a/2 moles of N₂ and 3a/2 moles of H₂ obtained from one mole of feed add up to 1 + a moles. -/
theorem total_moles_per_mole_of_feed (a : ℝ) (ha : 0 < a) :
    1 - a + a / 2 + 3 * a / 2 = 1 + a := by
  ring

/-- For x > 0, the ammonia mole fraction (1 − a)/(1 + a), evaluated at a = 1/√(1 + x), equals x/(1 + √(1 + x))². -/
theorem ammonia_mole_fraction_at_equilibrium_dissociation (x : ℝ) (hx : 0 < x) :
    (1 - 1 / √(1 + x)) / (1 + 1 / √(1 + x)) = x / (1 + √(1 + x)) ^ 2 := by
  grind

/-- For x > 0, the two expressions (√(1 + x) − 1)/(√(1 + x) + 1) and x/(1 + √(1 + x))² for the equilibrium mole fraction of ammonia are equal. -/
theorem equilibrium_ammonia_mole_fraction_forms_agree (x : ℝ) (hx : 0 < x) :
    (√(1 + x) - 1) / (√(1 + x) + 1) = x / (1 + √(1 + x)) ^ 2 := by
  grind

end AmmoniaDissociationTotalAmountOfGas
